import Mathlib

/-!
# Oxygen tracer diffusion in silica by exchange with dissolved O₂

Dissolved O₂ diffuses through silica and swaps atoms one for one with network oxygens, which do not otherwise move. The swap partners are drawn independently from the local mean compositions; xa and xb are the ¹⁸O atom fractions in dissolved O₂ and in the network.

The long-time tracer diffusivity of oxygen is taken as D* = 2·cs·D/(ns + 2·cs), where cs is the number of O₂ molecules and ns the number of network oxygens per volume. Henry's law gives cs = ps·exp(−bs·hs), and the O₂ diffusivity is D = D₀·exp(−bs·es). Here ps is the O₂ pressure times the constant prefactor of the solubility, bs = 1/(k_B·T), hs is the solution enthalpy and es the migration energy. The logarithm is that of D*/D₀. The fraction of all oxygen atoms that are bound in O₂ is fs.
-/

open Real

namespace OxygenTracerDiffusionInSilicaBy

/-- The probability that an exchange carries an ¹⁸O label into the network, minus the probability that it carries one out, equals the difference between the ¹⁸O fractions in dissolved O₂ and in the network. -/
theorem net_label_transfer_per_exchange (xa xb : ℝ) (hxa : 0 < xa) (hxb : 0 < xb) :
    xa * (1 - xb) - xb * (1 - xa) = xa - xb := by
  ring

/-- At fixed temperature, the derivative of ln D* with respect to the logarithm of the O₂ pressure is one minus the fraction of oxygen atoms bound in O₂. -/
theorem pressure_exponent_of_tracer_diffusivity (ps bs es ns hs cs fs : ℝ) (hps : 0 < ps) (hbs : 0 < bs) (hes : 0 < es) (hns : 0 < ns)
    (ecs : cs = ps * exp ((-bs) * hs)) (efs : fs = 2 * cs / (ns + 2 * cs)) :
    ps * deriv (fun ps ↦ log (2 * (ps * exp ((-bs) * hs)) * exp ((-bs) * es) / (ns + 2 * (ps * exp ((-bs) * hs))))) ps = 1 - fs := by
  subst efs ecs
  have hder : HasDerivAt (fun ps ↦ log (2 * (ps * exp ((-bs) * hs)) * exp ((-bs) * es) / (ns + 2 * (ps * exp ((-bs) * hs))))) _ ps :=
    (((((hasDerivAt_id' _).mul_const (exp ((-bs) * hs))).const_mul 2).mul_const (exp ((-bs) * es))).fun_div ((((hasDerivAt_id' _).mul_const (exp ((-bs) * hs))).const_mul 2).const_add ns) (by positivity)).log (by positivity)
  rw [hder.deriv]
  field_simp

end OxygenTracerDiffusionInSilicaBy
